import Mathlib

/-!
# Arsenic-cluster dissolution and diffusion in silicon: temperature dependence and inferred energy difference

Silicon with a layer of initially fully clustered, inactive arsenic and a separate dilute marker layer of unclustered arsenic is annealed in rectangular temperature pulses. Dissolution is irreversible and first-order, and released arsenic is active. The dissolution rate constant is kp·exp(−ea/tau) and the diffusion coefficient dp·exp(−ed/tau), with constant prefactors kp and dp, activation energies ea and ed, and thermal energy tau = k_B·T. Lm is ln(1/(1 − F)) for a chosen active fraction F.

Two anneals, 1 and 3, give the active fractions x1 and x3 and the increases y1 and y3 of the marker's depth variance, at the inverse thermal energies z1 and z3, each 1/(k_B·T). DS is the difference ea − ed as inferred from these two anneals.
-/

open Real

namespace ArsenicClusterDissolutionAndDiffusionIn

/-- At a fixed active fraction, the logarithm of the diffusion coefficient times the required dwell time has the derivative −(ea − ed)/tau² with respect to the thermal energy tau. -/
theorem deriv_log_diffusion_cost_at_fixed_activation (tau ea ed Lm dp kp : ℝ) (htau : 0 < tau) (hea : 0 < ea) (hed : 0 < ed) (hLm : 0 < Lm)
    (hdp : 0 < dp) (hkp : 0 < kp) :
    deriv (fun tau ↦ log (dp * exp ((-ed) / tau) * Lm / (kp * exp ((-ea) / tau)))) tau = (-(ea - ed)) / tau ^ 2 := by
  have hder : HasDerivAt (fun tau ↦ log (dp * exp ((-ed) / tau) * Lm / (kp * exp ((-ea) / tau)))) _ tau :=
    (((((hasDerivAt_const _ (-ed)).fun_div (hasDerivAt_id' _) (by positivity)).exp.const_mul dp).mul_const Lm).fun_div (((hasDerivAt_const _ (-ea)).fun_div (hasDerivAt_id' _) (by positivity)).exp.const_mul kp) (by positivity)).log (by positivity)
  rw [hder.deriv]
  field_simp
  ring

/-- With the measured active fractions, the variance increases and z3 held fixed, the inferred activation-energy difference DS has the derivative −DS/(z1 − z3) with respect to the inverse thermal energy z1 of the first anneal. -/
theorem deriv_inferred_energy_difference_wrt_inverse_thermal_energy (x1 x3 y1 y3 z1 z3 DS : ℝ) (hx1 : 0 < x1) (hx3 : 0 < x3) (hy1 : 0 < y1) (hy3 : 0 < y3)
    (hz1 : 0 < z1) (hz3 : 0 < z3) (hne : z1 - z3 ≠ 0) (hne1 : y3 * log (1 / (1 - x1)) ≠ 0)
    (hne2 : 1 - x3 ≠ 0) (hne3 : 1 - x1 ≠ 0)
    (eDS : DS = log (y1 * log (1 / (1 - x3)) / (y3 * log (1 / (1 - x1)))) / (z1 - z3)) :
    deriv (fun z1 ↦ log (y1 * log (1 / (1 - x3)) / (y3 * log (1 / (1 - x1)))) / (z1 - z3)) z1 = (-DS) / (z1 - z3) := by
  subst eDS
  have hder : HasDerivAt (fun z1 ↦ log (y1 * log (1 / (1 - x3)) / (y3 * log (1 / (1 - x1)))) / (z1 - z3)) _ z1 :=
    (hasDerivAt_const _ (log (y1 * log (1 / (1 - x3)) / (y3 * log (1 / (1 - x1)))))).fun_div ((hasDerivAt_id' _).sub_const z3) hne
  rw [hder.deriv]
  field_simp
  ring

end ArsenicClusterDissolutionAndDiffusionIn
